import Mathlib

/-!
# Flash-lamp discharge with a square-root lamp law: initial current series and voltage–current plane

A capacitor C, charged to V₀, discharges from zero current through an inductance L and flash lamps with total voltage K√I, without other losses. V is the capacitor voltage, I > 0 the current, Z₀ = √(L/C), and a = K/√(V₀Z₀) the damping parameter.

With τ = t/√(LC), the reduced current i = IZ₀/V₀ is expanded as
i = τ·(1+d1·τ^(1/2)+d2·τ+d3·τ^(3/2)+d4·τ²+…),
√i = √τ·(1+b1·τ^(1/2)+b2·τ+b3·τ^(3/2)+…).
The coefficient recursions, which come from the circuit equations and from squaring √i, are hypotheses.

In the voltage–current plane, Xs = VZ₀/K² is the scaled capacitor voltage and ws = Z₀√I/K the scaled lamp voltage, both positive; ws² is the scaled current. Further, xiX = Xs/(Xs+ws) and rhoX = (Xs+ws)². Energy balance gives dXs/dσ = 2ws³ and dws/dσ = ws−Xs, where the curve parameter σ runs backward in time. Derivatives along σ are written out by the chain rule with these rates as premises.
-/

open Real

namespace FlashLampDischargeWithASquare

/-- The recursion gives d2 = a²/6 for the coefficient of τ² in the reduced current. -/
theorem current_series_coeff_tau_squared (a d1 b1 d2 : ℝ) (ha : 0 < a) (ed1 : d1 = (-2) * a / 3) (eb1 : b1 = d1 / 2)
    (ed2 : d2 = (-a) * b1 / 2) :
    d2 = a ^ 2 / 6 := by
  subst ed2 eb1 ed1
  ring

/-- The recursion gives d3 = −a³/90 for the coefficient of τ^(5/2) in the reduced current. -/
theorem current_series_coeff_tau_five_halves (a d1 b1 d2 b2 d3 : ℝ) (ha : 0 < a) (ed1 : d1 = (-2) * a / 3) (eb1 : b1 = d1 / 2)
    (ed2 : d2 = (-a) * b1 / 2) (eb2 : b2 = (d2 - b1 ^ 2) / 2) (ed3 : d3 = (-2) * a * b2 / 5) :
    d3 = (-a ^ 3) / 90 := by
  subst ed3 eb2 ed2 eb1 ed1
  ring

/-- The recursion gives d4 = −(1/6 + a⁴/810) for the coefficient of τ³ in the reduced current. -/
theorem current_series_coeff_tau_cubed (a d1 b1 d2 b2 d3 b3 d4 : ℝ) (ha : 0 < a) (ed1 : d1 = (-2) * a / 3) (eb1 : b1 = d1 / 2)
    (ed2 : d2 = (-a) * b1 / 2) (eb2 : b2 = (d2 - b1 ^ 2) / 2) (ed3 : d3 = (-2) * a * b2 / 5)
    (eb3 : b3 = d3 / 2 - b1 * b2) (ed4 : d4 = (-(a * b3 + 2 / 4)) / 3) :
    d4 = -(1 / 6 + a ^ 4 / 810) := by
  subst ed4 eb3 ed3 eb2 ed2 eb1 ed1
  ring

/-- The ratio p = Xs/ws of capacitor voltage to lamp voltage changes with σ at the rate 2ws² − p(1 − p). -/
theorem voltage_ratio_rate_along_discharge (Xs ws : ℝ) (hXs : 0 < Xs) (hws : 0 < ws) :
    deriv (fun Xs ↦ Xs / ws) Xs * 2 * ws ^ 3 + deriv (fun ws ↦ Xs / ws) ws * (ws - Xs) = 2 * ws ^ 2 - Xs / ws * (1 - Xs / ws) := by
  have hder1 : HasDerivAt (fun Xs ↦ Xs / ws) _ Xs :=
    (hasDerivAt_id' _).div_const ws
  have hder2 : HasDerivAt (fun ws ↦ Xs / ws) _ ws :=
    (hasDerivAt_const _ Xs).fun_div (hasDerivAt_id' _) (by positivity)
  rw [hder1.deriv, hder2.deriv]
  field_simp
  ring

/-- The scaled current ws² changes with σ at the rate 2ws²(1 − Xs/ws). -/
theorem scaled_current_rate_along_discharge (Xs ws : ℝ) (hXs : 0 < Xs) (hws : 0 < ws) :
    deriv (fun ws ↦ ws ^ 2) ws * (ws - Xs) = 2 * ws ^ 2 * (1 - Xs / ws) := by
  have hder : HasDerivAt (fun ws ↦ ws ^ 2) _ ws :=
    (hasDerivAt_id' _).fun_pow 2
  rw [hder.deriv]
  field_simp
  ring

/-- The ratio xiX of the capacitor voltage to the sum of capacitor and lamp voltages changes with σ at the rate 2(1 − xiX)⁴·rhoX − xiX·(1 − 2xiX). -/
theorem voltage_fraction_rate_along_discharge (Xs ws rhoX xiX : ℝ) (hXs : 0 < Xs) (hws : 0 < ws) (erhoX : rhoX = (Xs + ws) ^ 2)
    (exiX : xiX = Xs / (Xs + ws)) :
    deriv (fun Xs ↦ Xs / (Xs + ws)) Xs * 2 * ws ^ 3 + deriv (fun ws ↦ Xs / (Xs + ws)) ws * (ws - Xs) = 2 * (1 - xiX) ^ 4 * rhoX - xiX * (1 - 2 * xiX) := by
  subst exiX erhoX
  have hder1 : HasDerivAt (fun Xs ↦ Xs / (Xs + ws)) _ Xs :=
    (hasDerivAt_id' _).fun_div ((hasDerivAt_id' _).add_const ws) (by positivity)
  have hder2 : HasDerivAt (fun ws ↦ Xs / (Xs + ws)) _ ws :=
    (hasDerivAt_const _ Xs).fun_div ((hasDerivAt_id' _).const_add Xs) (by positivity)
  rw [hder1.deriv, hder2.deriv]
  field_simp
  ring

/-- The squared sum rhoX of the scaled capacitor and lamp voltages changes with σ at the rate 2rhoX·[2(1 − xiX)³·rhoX + 1 − 2xiX]. -/
theorem squared_voltage_sum_rate_along_discharge (Xs ws rhoX xiX : ℝ) (hXs : 0 < Xs) (hws : 0 < ws) (erhoX : rhoX = (Xs + ws) ^ 2)
    (exiX : xiX = Xs / (Xs + ws)) :
    deriv (fun Xs ↦ (Xs + ws) ^ 2) Xs * 2 * ws ^ 3 + deriv (fun ws ↦ (Xs + ws) ^ 2) ws * (ws - Xs) = 2 * rhoX * (2 * (1 - xiX) ^ 3 * rhoX + 1 - 2 * xiX) := by
  subst exiX erhoX
  have hder1 : HasDerivAt (fun Xs ↦ (Xs + ws) ^ 2) _ Xs :=
    ((hasDerivAt_id' _).add_const ws).fun_pow 2
  have hder2 : HasDerivAt (fun ws ↦ (Xs + ws) ^ 2) _ ws :=
    ((hasDerivAt_id' _).const_add Xs).fun_pow 2
  rw [hder1.deriv, hder2.deriv]
  field_simp
  ring

end FlashLampDischargeWithASquare
